import Mathlib

/-!
# Parabolic growth of a Cu₂O scale on copper

A compact, flat Cu₂O scale grows on copper by outward lattice transport of copper ions and electrons, with local equilibrium at both interfaces, immobile oxygen and no net current. Li and Le are the transport coefficients of ions and electronic carriers: flux divided by the negative gradient of electrochemical potential. For predominantly electronic conduction, K is the parabolic rate constant, and the scale on an initially bare surface has thickness √(2Kx) at time x.

In the last theorem x is instead 1/(RT), and copper moves by singly charged vacancies. E1 is the activation energy of copper diffusion at fixed oxygen pressure, H1 the enthalpy of 2 Cu₂O → 4 Cu + O₂ per mole of O₂. With pressures relative to 1 bar, a is the eighth root of the fixed gas oxygen pressure and b·exp(−H1·x/8) that of the dissociation pressure, b being constant.
-/

open Real

namespace ParabolicGrowthOfACuO

/-- The coefficient Li·Le/(Li + Le) for the coupled transport of copper ions and electrons is the reciprocal of the sum 1/Li + 1/Le. -/
theorem coupled_transport_coefficient_mul_sum_of_reciprocals (Li Le : ℝ) (hLi : 0 < Li) (hLe : 0 < Le) :
    Li * Le / (Li + Le) * (1 / Li + 1 / Le) = 1 := by
  field_simp
  ring

/-- A scale of thickness √(2Kx) grows at a rate equal to K divided by its thickness. -/
theorem growth_rate_eq_rate_constant_div_thickness (x K : ℝ) (hx : 0 < x) (hK : 0 < K) :
    deriv (fun x ↦ √(2 * K * x)) x = K / √(2 * K * x) := by
  have hder : HasDerivAt (fun x ↦ √(2 * K * x)) _ x :=
    ((hasDerivAt_id' _).const_mul (2 * K)).sqrt (by positivity)
  rw [hder.deriv]
  ring

/-- For a rate constant proportional to exp(−E1·x)·(a − b·exp(−H1·x/8)), the apparent activation energy, which is the negative logarithmic derivative with respect to x = 1/(RT), equals E1 − (H1/8)·r/(1 − r). Here r = b·exp(−H1·x/8)/a is the ratio of the vacancy concentration at the metal side to that at the gas side. -/
theorem apparent_activation_energy_of_parabolic_rate_constant (x a b E1 H1 : ℝ) (hx : 0 < x) (ha : 0 < a) (hb : 0 < b) (hE1 : 0 < E1) (hH1 : 0 < H1)
    (hne : exp ((-E1) * x) * (a - b * exp ((-H1) * x / 8)) ≠ 0)
    (hne1 : 1 - b * exp ((-H1) * x / 8) / a ≠ 0) :
    (-deriv (fun x ↦ exp ((-E1) * x) * (a - b * exp ((-H1) * x / 8))) x) / (exp ((-E1) * x) * (a - b * exp ((-H1) * x / 8))) = E1 - H1 / 8 * (b * exp ((-H1) * x / 8) / a) / (1 - b * exp ((-H1) * x / 8) / a) := by
  have hder : HasDerivAt (fun x ↦ exp ((-E1) * x) * (a - b * exp ((-H1) * x / 8))) _ x :=
    ((hasDerivAt_id' _).const_mul (-E1)).exp.fun_mul (((((hasDerivAt_id' _).const_mul (-H1)).div_const 8).exp.const_mul b).const_sub a)
  rw [hder.deriv]
  grind

end ParabolicGrowthOfACuO
